import Mathlib

/-!
# Photon exchange and the frequency-dependent Breit interaction: algebraic steps

Two bound electrons exchange a transverse photon (Coulomb gauge, atomic units, second-order perturbation theory, pair energy conserved). The energy transferred is c·k, with c the speed of light; q is the photon wave number. With q̂ the photon direction and n the unit vector between the electrons, mu = q̂·n. The transverse projector δᵢₗ−q̂ᵢq̂ₗ, averaged over the azimuth about n, is ((1+mu²)/2)δᵢₗ + ((1−3mu²)/2)nᵢnₗ.

The last theorem concerns 1s–2pⱼ exchange for hydrogenic orbitals of nuclear charge Z, at leading order in Zα (α is the fine-structure constant). There q is in units of Z, Dq = q²+9/4 and wq = 3q²/Dq. The squared modulus of the transverse Fourier-transformed transition current, averaged over directions and summed over 1s spins, is taken as given: Sⱼ = 4(Zα)²(1−Λ·wq+wq²)/(3Dq⁴), where Λ = ⟨σ·L⟩ is 1 for j=3/2 and −2 for j=1/2.
-/

open Real

namespace PhotonExchangeAndTheFrequencyDependent

/-- For positive k and q with q ≠ k, the reciprocal energy denominators of the two time orderings, 1/(k − q) and −1/(k + q) with the common factor 1/c left out, add up to −2q/(q² − k²). -/
theorem time_ordering_denominators_combine (k q : ℝ) (hk : 0 < k) (hq : 0 < q) (hne : k - q ≠ 0) (hne1 : q ^ 2 - k ^ 2 ≠ 0) :
    1 / (k - q) - 1 / (k + q) = (-2) * q / (q ^ 2 - k ^ 2) := by
  field_simp
  ring

/-- For q > 0, the coupling factor 2π/q (its factor c left out), the numerator −2q of the combined denominators, the solid angle 4π and the mode density 1/(2π)³ multiply to −2/π. -/
theorem photon_exchange_prefactor_eq_neg_two_div_pi (q : ℝ) (hq : 0 < q) :
    2 * π / q * ((-2) * q) * 4 * π / (2 * π) ^ 3 = (-2) / π := by
  field_simp
  ring

/-- The two coefficients (1 + mu²)/2 and (1 − 3mu²)/2 of the azimuthally averaged projector add up to 1 − mu², its eigenvalue along n. This is stated for mu > 0. -/
theorem averaged_projector_eigenvalue_along_axis (mu : ℝ) (hmu : 0 < mu) :
    (1 + mu ^ 2) / 2 + (1 - 3 * mu ^ 2) / 2 = 1 - mu ^ 2 := by
  ring

/-- For q > 0, the expression for Sⱼ/(Zα)² at j = 3/2 minus that at j = 1/2 equals −12q²/Dq⁵. -/
theorem transverse_current_squared_difference_2p_three_halves_minus_one_half (q Dq wq : ℝ) (hq : 0 < q) (eDq : Dq = q ^ 2 + 9 / 4) (ewq : wq = 3 * q ^ 2 / Dq) :
    4 / (3 * Dq ^ 4) * (1 - wq + wq ^ 2) - 4 / (3 * Dq ^ 4) * (1 + 2 * wq + wq ^ 2) = (-12) * q ^ 2 / Dq ^ 5 := by
  subst ewq eDq
  field_simp
  ring

end PhotonExchangeAndTheFrequencyDependent
